import Mathlib

/-!
# Early growth and plateau of a degenerately branched radical chain

In a closed vessel at low conversion, chain carriers R turn a gas A into an intermediate M, which slowly splits into new carriers. Two carriers terminate each other to give inert products. The time is t, and rex and mex are the concentrations of R and M. One carrier propagates at the constant frequency wy, the propagation rate constant times the concentration of A, so M forms at the rate wy·rex. M splits with the rate constant ky and yields on average 2·ey carriers, so ey is half the number of carriers per splitting. Termination has the constant qy and removes carriers at the rate 2·qy·rex². For the early stage, the loss of M by splitting is neglected in the balance of M, while the carriers it yields are counted.
-/

open Real

namespace EarlyGrowthAndPlateauOfA

/-- For a carrier concentration that grows linearly in time and an intermediate concentration that is a t² term plus the offset wy/(4·qy), the time derivative of the carrier concentration equals production by branching minus loss by termination. -/
theorem early_solution_satisfies_carrier_balance (t ey wy ky qy mex rex : ℝ) (ht : 0 < t) (hey : 0 < ey) (hwy : 0 < wy) (hky : 0 < ky)
    (hqy : 0 < qy) (emex : mex = ey * ky * wy ^ 2 * t ^ 2 / (4 * qy) + wy / (4 * qy))
    (erex : rex = ey * ky * wy * t / (2 * qy)) :
    deriv (fun t ↦ ey * ky * wy * t / (2 * qy)) t = 2 * ey * ky * mex - 2 * qy * rex ^ 2 := by
  subst erex emex
  have hder : HasDerivAt (fun t ↦ ey * ky * wy * t / (2 * qy)) _ t :=
    ((hasDerivAt_id' _).const_mul (ey * ky * wy)).div_const (2 * qy)
  rw [hder.deriv]
  field_simp
  ring

/-- For the same early concentrations, the time derivative of the intermediate concentration equals its rate of formation by propagation, wy·rex. -/
theorem early_solution_satisfies_intermediate_balance_without_loss (t ey wy ky qy rex : ℝ) (ht : 0 < t) (hey : 0 < ey) (hwy : 0 < wy) (hky : 0 < ky)
    (hqy : 0 < qy) (erex : rex = ey * ky * wy * t / (2 * qy)) :
    deriv (fun t ↦ ey * ky * wy ^ 2 * t ^ 2 / (4 * qy) + wy / (4 * qy)) t = wy * rex := by
  subst erex
  have hder : HasDerivAt (fun t ↦ ey * ky * wy ^ 2 * t ^ 2 / (4 * qy) + wy / (4 * qy)) _ t :=
    ((((hasDerivAt_id' _).fun_pow 2).const_mul (ey * ky * wy ^ 2)).div_const (4 * qy)).add_const (wy / (4 * qy))
  rw [hder.deriv]
  ring

/-- At the intermediate concentration ey·wy²/(qy·ky) and the carrier concentration ey·wy/qy, production of carriers by branching and their loss by termination cancel. -/
theorem branching_balances_termination_at_plateau (ey wy ky qy : ℝ) (hey : 0 < ey) (hwy : 0 < wy) (hky : 0 < ky) (hqy : 0 < qy) :
    2 * ey * ky * (ey * wy ^ 2 / (qy * ky)) - 2 * qy * (ey * wy / qy) ^ 2 = 0 := by
  field_simp
  ring

end EarlyGrowthAndPlateauOfA
